import Mathlib

/-!
# Logistic growth of acid from an acid amplifier in a resist film

In a uniform element of resist film during the bake, acid catalyses the decomposition of an acid amplifier. The decomposition rate is K times the acid density times the density of intact amplifier, and each event returns the catalysing acid and adds one new acid. There is no transport and no base. Acid is lost only where L appears, at the rate L times the acid density.

A and M are the initial densities of acid and amplifier (molecules per volume), K is the rate constant and t is the time. aL is the acid density at time t according to the logistic law. The initial amplifier density divided by the current one, the inverse surviving fraction, is called w without acid loss and q with it. For A < M, acid growth is fastest at the time ln(M/A)/(K(A + M)).
-/

open Real

namespace LogisticGrowthOfAcidFromAn

/-- The time derivative of the logistic acid density equals K times the acid density aL times the remaining amplifier density A + M − aL. -/
theorem logistic_acid_density_satisfies_rate_equation (A M K t aL : ℝ) (hA : 0 < A) (hM : 0 < M) (hK : 0 < K) (ht : 0 < t)
    (eaL : aL = (A + M) / (1 + M / A * exp ((-K) * (A + M) * t))) :
    deriv (fun t ↦ (A + M) / (1 + M / A * exp ((-K) * (A + M) * t))) t = K * aL * (A + M - aL) := by
  subst eaL
  have hder : HasDerivAt (fun t ↦ (A + M) / (1 + M / A * exp ((-K) * (A + M) * t))) _ t :=
    (hasDerivAt_const _ (A + M)).fun_div ((((hasDerivAt_id' _).const_mul ((-K) * (A + M))).exp.const_mul (M / A)).const_add 1) (by positivity)
  rw [hder.deriv]
  field_simp
  ring

/-- Without acid loss, the explicit expression for the inverse surviving fraction w of the amplifier satisfies the linear rate equation dw/dt = K((A + M)w − M). -/
theorem inverse_surviving_fraction_satisfies_linear_equation (A M K t w : ℝ) (hA : 0 < A) (hM : 0 < M) (hK : 0 < K) (ht : 0 < t)
    (ew : w = (M + A * exp (K * (A + M) * t)) / (A + M)) :
    deriv (fun t ↦ (M + A * exp (K * (A + M) * t)) / (A + M)) t = K * ((A + M) * w - M) := by
  subst ew
  have hder : HasDerivAt (fun t ↦ (M + A * exp (K * (A + M) * t)) / (A + M)) _ t :=
    ((((hasDerivAt_id' _).const_mul (K * (A + M))).exp.const_mul A).const_add M).div_const (A + M)
  rw [hder.deriv]
  field_simp
  ring

/-- With acid loss, the acid density is A + M − M/q − L ln(q)/K. Multiplied by Kq, it gives the rate expression without loss, K((A + M)q − M), minus the term L q ln q. -/
theorem inverse_surviving_fraction_rate_with_acid_loss (A M K q L : ℝ) (hA : 0 < A) (hM : 0 < M) (hK : 0 < K) (hq : 0 < q) (hL : 0 < L) :
    K * q * (A + M - M / q - L * log q / K) = K * ((A + M) * q - M) - L * q * log q := by
  field_simp

/-- The derivative of ln(M/A)/(K(A + M)), the time of fastest acid growth for A < M, with respect to the initial acid density A at fixed M and K is −1/(KA(A + M)) − ln(M/A)/(K(A + M)²). -/
theorem deriv_peak_growth_time_wrt_initial_acid (A M K : ℝ) (hA : 0 < A) (hM : 0 < M) (hK : 0 < K) :
    deriv (fun A ↦ log (M / A) / (K * (A + M))) A = (-1) / (K * A * (A + M)) - log (M / A) / (K * (A + M) ^ 2) := by
  have hder : HasDerivAt (fun A ↦ log (M / A) / (K * (A + M))) _ A :=
    (((hasDerivAt_const _ M).fun_div (hasDerivAt_id' _) (by positivity)).log (by positivity)).fun_div (((hasDerivAt_id' _).add_const M).const_mul K) (by positivity)
  rw [hder.deriv]
  field_simp
  ring

end LogisticGrowthOfAcidFromAn
